import Mathlib

/-!
# Local exponent of fan power for a filter and a duct in series

A fan drives a steady volume flow Q > 0 of air at constant density through a closed loop with a filter and a duct in series. The pressure losses, counted positive, are taken to be aQ in the filter and bQ² in the duct, with constant coefficients a > 0 and b > 0. The fan supplies a pressure rise equal to their sum. Its efficiency eta > 0, the air power divided by the shaft power, is assumed constant, so the shaft power is P = (aQ² + bQ³)/eta. The local exponent of the power with respect to the flow is defined as n = d ln P/d ln Q = Q · d(ln P)/dQ. The fraction bQ/(a + bQ) is the duct's share of the total pressure loss. In the theorems, log is the natural logarithm, and derivatives are taken with respect to Q.
-/

open Real

namespace LocalExponentOfFanPowerFor

/-- The local exponent Q · d(ln P)/dQ of the shaft power equals 2 plus the duct's share bQ/(a + bQ) of the pressure loss, whatever the constant efficiency. -/
theorem local_exponent_eq_two_add_duct_share (a b Q eta : ℝ) (ha : 0 < a) (hb : 0 < b) (hQ : 0 < Q) (heta : 0 < eta) :
    Q * deriv (fun Q ↦ log ((a * Q ^ 2 + b * Q ^ 3) / eta)) Q = 2 + b * Q / (a + b * Q) := by
  have hder : HasDerivAt (fun Q ↦ log ((a * Q ^ 2 + b * Q ^ 3) / eta)) _ Q :=
    (((((hasDerivAt_id' _).fun_pow 2).const_mul a).fun_add (((hasDerivAt_id' _).fun_pow 3).const_mul b)).div_const eta).log (by positivity)
  rw [hder.deriv]
  field_simp
  ring

/-- The expression 2 + bQ/(a + bQ) for the local exponent equals 3 minus the filter's share a/(a + bQ) of the pressure loss. -/
theorem two_add_duct_share_eq_three_sub_filter_share (a b Q : ℝ) (ha : 0 < a) (hb : 0 < b) (hQ : 0 < Q) :
    2 + b * Q / (a + b * Q) = 3 - a / (a + b * Q) := by
  field_simp
  ring

/-- The derivative of the local exponent 2 + bQ/(a + bQ) with respect to the volume flow Q is ab/(a + bQ)². -/
theorem deriv_local_exponent_wrt_flow (a b Q : ℝ) (ha : 0 < a) (hb : 0 < b) (hQ : 0 < Q) :
    deriv (fun Q ↦ 2 + b * Q / (a + b * Q)) Q = a * b / (a + b * Q) ^ 2 := by
  have hder : HasDerivAt (fun Q ↦ 2 + b * Q / (a + b * Q)) _ Q :=
    (((hasDerivAt_id' _).const_mul b).fun_div (((hasDerivAt_id' _).const_mul b).const_add a) (by positivity)).const_add 2
  rw [hder.deriv]
  ring

end LocalExponentOfFanPowerFor
